import Mathlib

/-!
# Bending stiffness of a cubic (001) plate under a 45° turn of the axes

A thin germanium (001) plate bends linearly, without transverse shear, midplane stretching or prestress, and with zero normal stress through its thickness t. Along the in-plane ⟨100⟩ axes x, y its reduced stiffnesses are A = Q₁₁ = C₁₁ − C₁₂²/C₁₁, B = Q₁₂ = C₁₂ − C₁₂²/C₁₁ and G = Q₆₆ = C₄₄, with Cᵢⱼ the elastic constants. A2, B2, G2 are Q₁₁′, Q₁₂′, Q₆₆′ in axes x′, y′ turned by π/4 about the normal. For the deflection w, the curvatures are k1 = ∂²w/∂x², k2 = ∂²w/∂y², u = ∂²w/∂x′², v = ∂²w/∂y′², and the twists are k3 = ∂²w/∂x∂y, s = ∂²w/∂x′∂y′. The transformation rules for stiffnesses, curvatures and twist are taken as premises. A clamped circular plate of radius a under uniform pressure p has centre deflection 3pa⁴/(4t³S), where S = 3A + B + 2G.
-/

open Real

namespace BendingStiffnessOfACubicPlate

/-- For positive A, B, G, u, v and s, the bending energy per unit area, divided by t³/12, has the same value in the crystal axes as in the axes turned by π/4, with the stiffnesses, curvatures and twist transformed accordingly. -/
theorem bending_energy_same_in_turned_axes (A B G u v s A2 B2 G2 k1 k2 k3 : ℝ) (hA : 0 < A) (hB : 0 < B) (hG : 0 < G) (hu : 0 < u)
    (hv : 0 < v) (hs : 0 < s) (eA2 : A2 = (A + B) / 2 + G) (eB2 : B2 = (A + B) / 2 - G)
    (eG2 : G2 = (A - B) / 2) (ek1 : k1 = (u + v) / 2 - s) (ek2 : k2 = (u + v) / 2 + s)
    (ek3 : k3 = (u - v) / 2) :
    A * (k1 ^ 2 + k2 ^ 2) / 2 + B * k1 * k2 + 2 * G * k3 ^ 2 = A2 * (u ^ 2 + v ^ 2) / 2 + B2 * u * v + 2 * G2 * s ^ 2 := by
  subst ek3 ek2 ek1 eG2 eB2 eA2
  ring

/-- For positive A, B and G, the stiffness combination S = 3Q₁₁ + Q₁₂ + 2Q₆₆, which enters the centre deflection, is unchanged when the axes are turned by π/4. -/
theorem stiffness_combination_same_in_turned_axes (A B G A2 B2 G2 : ℝ) (hA : 0 < A) (hB : 0 < B) (hG : 0 < G) (eA2 : A2 = (A + B) / 2 + G)
    (eB2 : B2 = (A + B) / 2 - G) (eG2 : G2 = (A - B) / 2) :
    3 * A2 + B2 + 2 * G2 = 3 * A + B + 2 * G := by
  subst eG2 eB2 eA2
  ring

end BendingStiffnessOfACubicPlate
